import Mathlib

/-!
# Rise of a stored 0 in a DRAM cell through subthreshold leakage

A DRAM storage node of capacitance C_s starts at voltage V = 0 and charges through an n-channel access transistor from a bitline held at V_B > 0. The premises are a long channel in weak inversion, diffusive transport, constant surface potential, Boltzmann statistics, continuous charge and no other leakage path. With thermal voltage v_t = kT/q and current scale I_s, charge conservation reads C_s dV/dt = I_s(exp(−V/v_t) − exp(−V_B/v_t)).

In the theorems, w = V_B/v_t is the reduced bitline voltage and z = I_s·t/(C_s·v_t) is the reduced time, t being the time. For u = exp(V/v_t), the charging equation becomes du/dz = 1 − exp(−w)·u with u(0) = 1. The theorems check the solution u(z) = 1 + (exp(w) − 1)(1 − exp(−exp(−w)·z)); uz denotes its value at z.
-/

open Real

namespace RiseOfAStoredInA

/-- For positive reduced time z and reduced bitline voltage w, the function u(z) = 1 + (exp(w) − 1)(1 − exp(−exp(−w)·z)) satisfies the charging equation du/dz = 1 − exp(−w)·u. -/
theorem solution_satisfies_charging_equation (z w uz : ℝ) (hz : 0 < z) (hw : 0 < w)
    (euz : uz = 1 + (exp w - 1) * (1 - exp ((-exp (-w)) * z))) :
    deriv (fun z ↦ 1 + (exp w - 1) * (1 - exp ((-exp (-w)) * z))) z = 1 - exp (-w) * uz := by
  subst euz
  have hder : HasDerivAt (fun z ↦ 1 + (exp w - 1) * (1 - exp ((-exp (-w)) * z))) _ z :=
    ((((hasDerivAt_id' _).const_mul (-exp (-w))).exp.const_sub 1).const_mul (exp w - 1)).const_add 1
  rw [hder.deriv]
  simp only [Real.exp_add, Real.exp_sub, Real.exp_neg]
  field_simp
  ring

/-- At z = 0 the function u(z) equals 1, which corresponds to the initial node voltage V = 0. -/
theorem solution_satisfies_initial_condition (w : ℝ) (hw : 0 < w) :
    1 + (exp w - 1) * (1 - exp ((-exp (-w)) * 0)) = 1 := by
  norm_num

end RiseOfAStoredInA
